import Mathlib

/-!
# Steady etching of a two-species solid: surface composition and the harmonic-mean rate

A solid of species A and B, such as In and P in InP, is etched. Each surface site exposes one atom, which leaves with the constant first-order rate constant ka (for A) or kb (for B). Each removal uncovers an A with probability x, the bulk fraction of A, whatever lay above it. Atoms neither return nor change places.

th is the fraction of sites exposing A, so A and B leave at the rates ka·th and kb·(1 − th) per site. flow stands for the time derivative of th; the balance flow = x·kb·(1 − th) − (1 − x)·ka·th is taken as given. Dd = x·kb + (1 − x)·ka is the relaxation rate of the surface composition, ths = x·kb/Dd is the steady surface fraction of A, and rs = 1/(x/ka + (1 − x)/kb) is the bulk-weighted harmonic mean of the rate constants.
-/

open Real

namespace SteadyEtchingOfATwoSpecies

/-- The rate of change of the surface fraction of A equals the rate at which A is uncovered, x times the total removal rate, minus the rate at which A is removed. -/
theorem balance_eq_uncovering_minus_removal (x th ka kb flow : ℝ) (hx : 0 < x) (hth : 0 < th) (hka : 0 < ka) (hkb : 0 < kb)
    (eflow : flow = x * kb * (1 - th) - (1 - x) * ka * th) :
    flow = x * (ka * th + kb * (1 - th)) - ka * th := by
  subst eflow
  ring

/-- The rate of change of the surface fraction of A equals x·kb − Dd·th. -/
theorem balance_linear_in_surface_fraction (x th ka kb Dd flow : ℝ) (hx : 0 < x) (hth : 0 < th) (hka : 0 < ka) (hkb : 0 < kb)
    (eDd : Dd = x * kb + (1 - x) * ka) (eflow : flow = x * kb * (1 - th) - (1 - x) * ka * th) :
    flow = x * kb - Dd * th := by
  subst eflow eDd
  ring

/-- At the surface fraction ths, sites change from B to A at the same rate as from A to B. -/
theorem steady_fraction_balances_site_changes (x ka kb Dd ths : ℝ) (hx : 0 < x) (hka : 0 < ka) (hkb : 0 < kb) (hne : Dd ≠ 0)
    (eDd : Dd = x * kb + (1 - x) * ka) (eths : ths = x * kb / Dd) :
    x * kb * (1 - ths) = (1 - x) * ka * ths := by
  subst eths eDd
  field_simp
  ring

/-- The steady surface fraction of B is (1 − x)·ka/Dd. -/
theorem steady_surface_fraction_of_b (x ka kb Dd ths : ℝ) (hx : 0 < x) (hka : 0 < ka) (hkb : 0 < kb) (hne : Dd ≠ 0)
    (eDd : Dd = x * kb + (1 - x) * ka) (eths : ths = x * kb / Dd) :
    1 - ths = (1 - x) * ka / Dd := by
  subst eths eDd
  field_simp
  ring

/-- The steady ratio of A to B on the surface is the bulk ratio x/(1 − x) multiplied by kb/ka. -/
theorem steady_surface_ratio_eq_bulk_ratio_mul_inverse_rate_ratio (x ka kb Dd ths : ℝ) (hx : 0 < x) (hka : 0 < ka) (hkb : 0 < kb) (hne : Dd ≠ 0)
    (hne1 : 1 - ths ≠ 0) (hne2 : 1 - x ≠ 0) (eDd : Dd = x * kb + (1 - x) * ka)
    (eths : ths = x * kb / Dd) :
    ths / (1 - ths) = x / (1 - x) * kb / ka := by
  subst eths eDd
  field_simp
  ring

/-- The bulk fraction of A minus its steady surface fraction equals x·(1 − x)·(ka − kb)/Dd. -/
theorem bulk_minus_steady_surface_fraction (x ka kb Dd ths : ℝ) (hx : 0 < x) (hka : 0 < ka) (hkb : 0 < kb) (hne : Dd ≠ 0)
    (eDd : Dd = x * kb + (1 - x) * ka) (eths : ths = x * kb / Dd) :
    x - ths = x * (1 - x) * (ka - kb) / Dd := by
  subst eths eDd
  field_simp
  ring

/-- At the steady surface composition, the removal rates of A and B are in the bulk ratio x/(1 − x). -/
theorem steady_removal_ratio_eq_bulk_ratio (x ka kb Dd ths : ℝ) (hx : 0 < x) (hka : 0 < ka) (hkb : 0 < kb) (hne : Dd ≠ 0)
    (hne1 : kb * (1 - ths) ≠ 0) (hne2 : 1 - x ≠ 0) (eDd : Dd = x * kb + (1 - x) * ka)
    (eths : ths = x * kb / Dd) :
    ka * ths / (kb * (1 - ths)) = x / (1 - x) := by
  subst eths eDd
  grind

/-- At the steady surface composition, the removal rates of A and B add up to the harmonic mean of the two rate constants, weighted with the bulk fractions. -/
theorem steady_total_rate_eq_harmonic_mean (x ka kb rs Dd ths : ℝ) (hx : 0 < x) (hka : 0 < ka) (hkb : 0 < kb)
    (hne : x / ka + (1 - x) / kb ≠ 0) (hne1 : Dd ≠ 0)
    (ers : rs = 1 / (x / ka + (1 - x) / kb)) (eDd : Dd = x * kb + (1 - x) * ka)
    (eths : ths = x * kb / Dd) :
    ka * ths + kb * (1 - ths) = rs := by
  subst eths eDd ers
  grind

/-- The weighted harmonic mean rs equals ka·kb/Dd. -/
theorem harmonic_mean_eq_product_div_relaxation_rate (x ka kb Dd rs : ℝ) (hx : 0 < x) (hka : 0 < ka) (hkb : 0 < kb)
    (hne : x / ka + (1 - x) / kb ≠ 0) (hne1 : Dd ≠ 0) (eDd : Dd = x * kb + (1 - x) * ka)
    (ers : rs = 1 / (x / ka + (1 - x) / kb)) :
    rs = ka * kb / Dd := by
  subst ers eDd
  field_simp

/-- The share of the term x/ka in the mean waiting time per atom, x/ka + (1 − x)/kb, equals the steady surface fraction of A. -/
theorem waiting_time_share_eq_steady_fraction (x ka kb rs Dd ths : ℝ) (hx : 0 < x) (hka : 0 < ka) (hkb : 0 < kb)
    (hne : x / ka + (1 - x) / kb ≠ 0) (hne1 : Dd ≠ 0)
    (ers : rs = 1 / (x / ka + (1 - x) / kb)) (eDd : Dd = x * kb + (1 - x) * ka)
    (eths : ths = x * kb / Dd) :
    x / ka * rs = ths := by
  subst eths eDd ers
  field_simp

/-- At fixed x and kb, ka times the derivative of the logarithm of the steady removal rate with respect to ka equals the steady surface fraction of A. -/
theorem log_sensitivity_to_ka_eq_steady_fraction (x ka kb Dd ths : ℝ) (hx : 0 < x) (hka : 0 < ka) (hkb : 0 < kb) (hne : Dd ≠ 0)
    (hne1 : x / ka + (1 - x) / kb ≠ 0) (eDd : Dd = x * kb + (1 - x) * ka)
    (eths : ths = x * kb / Dd) :
    ka * deriv (fun ka ↦ log (1 / (x / ka + (1 - x) / kb))) ka = ths := by
  subst eths eDd
  have hder : HasDerivAt (fun ka ↦ log (1 / (x / ka + (1 - x) / kb))) _ ka :=
    ((hasDerivAt_const _ 1).fun_div (((hasDerivAt_const _ x).fun_div (hasDerivAt_id' _) (by positivity)).add_const ((1 - x) / kb)) hne1).log (by positivity)
  rw [hder.deriv]
  field_simp
  ring

/-- The derivative of the balance expression x·kb·(1 − th) − (1 − x)·ka·th with respect to the surface fraction th is −Dd. -/
theorem balance_slope_eq_neg_relaxation_rate (x th ka kb Dd : ℝ) (hx : 0 < x) (hth : 0 < th) (hka : 0 < ka) (hkb : 0 < kb)
    (eDd : Dd = x * kb + (1 - x) * ka) :
    deriv (fun th ↦ x * kb * (1 - th) - (1 - x) * ka * th) th = -Dd := by
  subst eDd
  have hder : HasDerivAt (fun th ↦ x * kb * (1 - th) - (1 - x) * ka * th) _ th :=
    (((hasDerivAt_id' _).const_sub 1).const_mul (x * kb)).fun_sub ((hasDerivAt_id' _).const_mul ((1 - x) * ka))
  rw [hder.deriv]
  ring

end SteadyEtchingOfATwoSpecies
